import Mathlib

/-!
# Two fermions in an isotropic harmonic trap: relative coordinates and the coefficients of the Mehler kernel

Two noninteracting identical fermions of mass m, in the same spin state, occupy an isotropic harmonic trap of angular frequency ω at inverse temperature β. Their density matrix is an antisymmetrised product of one-body (Mehler) kernels.

In two dimensions, (a1, a2) and (b1, b2) are the positions r₁ and r₂, and (p1, p2) and (q1, q2) are the reference positions r₁′ and r₂′. With R = (r₁+r₂)/2, r = r₁−r₂ and likewise R′, r′, RdR is R·R′, reldot is r·r′, RR is R² and rel2 is r².

Further, u = βħω, and L = ℓ² = ħ/(mω) is the squared oscillator length. Along one axis, with ξ = x/ℓ, inserting the Gaussian K = C(u)·exp[−α(u)(ξ²+ξ′²)/2 + γ(u)ξξ′] into the Bloch equation ∂K/∂u = (∂²K/∂ξ²−ξ²K)/2 gives the conditions dα/du = 1−α² = −γ², dγ/du = −αγ and dC/du = −αC/2.
-/

open Real

namespace TwoFermionsInAnIsotropicHarmonic

/-- In two dimensions, the scalar products of the two positions with their reference positions split into a centre-of-mass part and a relative part: r₁·r₁′ + r₂·r₂′ = 2R·R′ + r·r′/2. -/
theorem dot_product_sum_in_centre_of_mass_and_relative_coordinates (a1 a2 b1 b2 p1 p2 q1 q2 RdR reldot : ℝ)
    (eRdR : RdR = ((a1 + b1) * (p1 + q1) + (a2 + b2) * (p2 + q2)) / 4)
    (ereldot : reldot = (a1 - b1) * (p1 - q1) + (a2 - b2) * (p2 - q2)) :
    a1 * p1 + a2 * p2 + b1 * q1 + b2 * q2 = 2 * RdR + reldot / 2 := by
  subst ereldot eRdR
  ring

/-- In two dimensions, the squared distances of the two particles from the trap centre add up to r₁² + r₂² = 2R² + r²/2. -/
theorem squared_position_sum_in_centre_of_mass_and_relative_coordinates (a1 a2 b1 b2 RR rel2 : ℝ) (eRR : RR = ((a1 + b1) ^ 2 + (a2 + b2) ^ 2) / 4)
    (erel2 : rel2 = (a1 - b1) ^ 2 + (a2 - b2) ^ 2) :
    a1 ^ 2 + a2 ^ 2 + b1 ^ 2 + b2 ^ 2 = 2 * RR + rel2 / 2 := by
  subst erel2 eRR
  ring

/-- For u > 0, the coefficient α = coth u of the Mehler kernel satisfies dα/du = 1 − α². -/
theorem mehler_quadratic_coefficient_satisfies_riccati_equation (u : ℝ) (hu : 0 < u) :
    deriv (fun u ↦ cosh u / sinh u) u = 1 - (cosh u / sinh u) ^ 2 := by
  have hder : HasDerivAt (fun u ↦ cosh u / sinh u) _ u :=
    (hasDerivAt_id' _).cosh.fun_div (hasDerivAt_id' _).sinh (by positivity)
  rw [hder.deriv]
  field_simp

/-- For u > 0, the coefficient γ = 1/sinh u of ξξ′ in the exponent of the Mehler kernel has the derivative dγ/du = −cosh u/sinh² u, which is −αγ with α = coth u. -/
theorem mehler_cross_coefficient_derivative (u : ℝ) (hu : 0 < u) :
    deriv (fun u ↦ 1 / sinh u) u = (-cosh u) / (sinh u) ^ 2 := by
  have hder : HasDerivAt (fun u ↦ 1 / sinh u) _ u :=
    (hasDerivAt_const _ 1).fun_div (hasDerivAt_id' _).sinh (by positivity)
  rw [hder.deriv]
  ring

/-- For u > 0 and fixed L > 0, the prefactor C = 1/√(2πL sinh u) of the one-dimensional Mehler kernel satisfies dC/du = −αC/2 with α = coth u. -/
theorem mehler_prefactor_derivative (u L : ℝ) (hu : 0 < u) (hL : 0 < L) :
    deriv (fun u ↦ 1 / √(2 * π * L * sinh u)) u = (-(cosh u / sinh u)) / (2 * √(2 * π * L * sinh u)) := by
  have hder : HasDerivAt (fun u ↦ 1 / √(2 * π * L * sinh u)) _ u :=
    (hasDerivAt_const _ 1).fun_div (((hasDerivAt_id' _).sinh.const_mul (2 * π * L)).sqrt (by positivity)) (by positivity)
  rw [hder.deriv]
  field_simp
  rw [Real.sq_sqrt (by positivity)]
  ring

end TwoFermionsInAnIsotropicHarmonic
